import Mathlib

/-!
# Hot spots in the spin-fermion model: Fermi velocity and the frequency scale of the self-energy

Square-lattice electrons (ħ = lattice constant = 1, zero temperature) have the band ε = −2T(cos kx + cos ky) + 4P cos kx cos ky − μ, with nearest-neighbour hopping T = t and next-neighbour hopping t′ = −P < 0. Hot spots are Fermi points connected by Q = (π, π); one lies at (k0, π − k0) when cos²k0 = −μ/(4P). The velocity components at (k0, π − k0) are ax = ∂ε/∂kx and ay = ∂ε/∂ky.

The electrons exchange overdamped three-component spin fluctuations; g2 is the squared coupling g². At hot spots, v is the Fermi speed and y = sin θ, where θ is the angle between the two connected points' velocities. One-loop theory with bare electron lines, linearised dispersion and factorised momentum integration gives the damping coefficient γ = 4·g2/(πv²y) and the critical hot-spot self-energy Σ = −i sgn ω √(ω₀|ω|) at Matsubara frequency ω, with ω₀ = 9·g2²/(4π²v²γ). These expressions are taken as given.
-/

open Real

namespace HotSpotsInTheSpinFermion

/-- At the point (k0, π − k0), the squared modulus of the band velocity is 8 sin²k0 (T² + 4P² cos²k0). -/
theorem squared_band_velocity_on_hot_spot_line (T P k0 ax ay : ℝ) (hT : 0 < T) (hP : 0 < P) (hk0 : 0 < k0)
    (eax : ax = deriv (fun kx ↦ (-2) * T * (cos kx + cos (π - k0)) + 4 * P * cos kx * cos (π - k0)) k0)
    (eay : ay = deriv (fun ky ↦ (-2) * T * (cos k0 + cos ky) + 4 * P * cos k0 * cos ky) (π - k0)) :
    ax ^ 2 + ay ^ 2 = 8 * (sin k0) ^ 2 * (T ^ 2 + 4 * P ^ 2 * (cos k0) ^ 2) := by
  subst eay eax
  have hder1 : HasDerivAt (fun kx ↦ (-2) * T * (cos kx + cos (π - k0)) + 4 * P * cos kx * cos (π - k0)) _ k0 :=
    (((hasDerivAt_id' _).cos.add_const (cos (π - k0))).const_mul ((-2) * T)).fun_add (((hasDerivAt_id' _).cos.const_mul (4 * P)).mul_const (cos (π - k0)))
  have hder2 : HasDerivAt (fun ky ↦ (-2) * T * (cos k0 + cos ky) + 4 * P * cos k0 * cos ky) _ (π - k0) :=
    (((hasDerivAt_id' _).cos.const_add (cos k0)).const_mul ((-2) * T)).fun_add ((hasDerivAt_id' _).cos.const_mul (4 * P * cos k0))
  rw [hder1.deriv, hder2.deriv]
  simp
  ring

/-- Inserting the damping coefficient γ = 4g²/(πv² sin θ) into the frequency scale ω₀ = 9g⁴/(4π²v²γ) gives 9g² sin θ/(16π). The Fermi speed v cancels, while the factor sin θ remains. -/
theorem self_energy_scale_independent_of_fermi_speed (y v g2 : ℝ) (hy : 0 < y) (hv : 0 < v) (hg2 : 0 < g2) :
    9 * g2 ^ 2 / (4 * π ^ 2 * v ^ 2 * (4 * g2 / (π * v ^ 2 * y))) = 9 * g2 * y / (16 * π) := by
  field_simp
  ring

end HotSpotsInTheSpinFermion
